import Mathlib

/-!
# Calculus steps for the ring sum of the spin-polarized electron gas at high density

Consider a uniform electron gas at zero temperature in Hartree atomic units, with Fermi wave number k_F (kk) and density n = k_F³/(3π²). Its ring-diagram correlation energy per electron is an integral over wave number q and imaginary frequency ω with measure (1/n) d³q/(2π)³ dω/(2π). The scaled variables are qq = Q = q/k_F and u = ω/(q k_F), and λ = 2/(π k_F). The symbols a and b are radii of spin Fermi spheres in units of k_F.

At small Q, a sphere of radius a contributes ∫₀ᵃ s² ds/(s² + u²) to P(u), which is minus the noninteracting density response in units of k_F/(2π²). The coefficient of the logarithm of the density in the high-density ring energy is proportional to ∫₀^∞ P² du, which reduces to integrals g(a,b) = ∫₀ᵃ ds ∫₀ᵇ ds′ ss′/(s + s′), one for each pair of spins.
-/

open Real

namespace CalculusStepsForTheRingSum

/-- For positive Q and k_F, the product of 1/n = 3π²/k_F³, the wave-number factor 4πk_F³Q²/(2π)³ and the frequency factor k_F²Q/(2π) in the ring-sum measure equals 3Q³/(π³λ²), with λ = 2/(πk_F). -/
theorem ring_sum_measure_in_scaled_variables (qq kk : ℝ) (hqq : 0 < qq) (hkk : 0 < kk) :
    3 * π ^ 2 / kk ^ 3 * (4 * π * kk ^ 3 * qq ^ 2 / (2 * π) ^ 3) * (kk ^ 2 * qq / (2 * π)) = 3 / (π ^ 3 * (2 / (π * kk)) ^ 2) * qq ^ 3 := by
  field_simp
  ring

/-- For positive a and u, the derivative of a − u arctan(a/u) with respect to a is a²/(a² + u²), the integrand of one spin's contribution to P(u) at s = a. -/
theorem antiderivative_of_small_wave_number_response_integrand (a u : ℝ) (ha : 0 < a) (hu : 0 < u) :
    deriv (fun a ↦ a - u * arctan (a / u)) a = a ^ 2 / (a ^ 2 + u ^ 2) := by
  have hder : HasDerivAt (fun a ↦ a - u * arctan (a / u)) _ a :=
    (hasDerivAt_id' _).fun_sub (((hasDerivAt_id' _).div_const u).arctan.const_mul u)
  rw [hder.deriv]
  field_simp
  ring

/-- For positive radii a and b, the expression [ab(a + b) − a³ ln(1 + b/a) − b³ ln(1 + a/b)]/3, the closed form for the spin-pair integral g(a,b), has the derivative ab − a² ln(1 + b/a) with respect to a. -/
theorem derivative_of_spin_pair_closed_form (a b : ℝ) (ha : 0 < a) (hb : 0 < b) :
    deriv (fun a ↦ (a * b * (a + b) - a ^ 3 * log (1 + b / a) - b ^ 3 * log (1 + a / b)) / 3) a = a * b - a ^ 2 * log (1 + b / a) := by
  have hder : HasDerivAt (fun a ↦ (a * b * (a + b) - a ^ 3 * log (1 + b / a) - b ^ 3 * log (1 + a / b)) / 3) _ a :=
    (((((hasDerivAt_id' _).mul_const b).fun_mul ((hasDerivAt_id' _).add_const b)).fun_sub (((hasDerivAt_id' _).fun_pow 3).fun_mul ((((hasDerivAt_const _ b).fun_div (hasDerivAt_id' _) (by positivity)).const_add 1).log (by positivity)))).fun_sub (((((hasDerivAt_id' _).div_const b).const_add 1).log (by positivity)).const_mul (b ^ 3))).div_const 3
  rw [hder.deriv]
  field_simp
  ring

end CalculusStepsForTheRingSum
